import Mathlib

/-!
# Quantum defect and the levels of a Coulomb series

An electron is bound to an ion by a Coulomb attraction plus a central core term. It is treated nonrelativistically and without spin, and energies are in hartree. The symbol Zs is the ion's net charge number Z, ns is the principal quantum number n, and ds is the quantum defect δ. Both Zs and ns are taken as positive reals. Without the core term the levels are −Z²/(2n²); with it, the defect is defined by E = −Z²/(2(n − δ)²). For angular momentum l, the normalisation of the Coulomb radial function contains (n + l)!/(n − l − 1)!, the product of the 2l + 1 integers from n − l to n + l. A d series has l = 2. The theorems are calculus and algebra steps on these expressions.
-/

open Real

namespace QuantumDefectAndTheLevelsOf

/-- The derivative of the level energy −Z²/(2(n − δ)²) with respect to the quantum defect δ, taken at δ = 0, is −Z²/n³. -/
theorem level_energy_deriv_at_zero_defect (Zs ns : ℝ) (hZs : 0 < Zs) (hns : 0 < ns) (hne : 2 * (ns - 0) ^ 2 ≠ 0) :
    deriv (fun ds ↦ (-Zs ^ 2) / (2 * (ns - ds) ^ 2)) 0 = (-Zs ^ 2) / ns ^ 3 := by
  have hder : HasDerivAt (fun ds ↦ (-Zs ^ 2) / (2 * (ns - ds) ^ 2)) _ 0 :=
    (hasDerivAt_const _ (-Zs ^ 2)).fun_div ((((hasDerivAt_id' _).const_sub ns).fun_pow 2).const_mul 2) (by positivity)
  rw [hder.deriv]
  grind

/-- The product (n + 2)(n + 1)n(n − 1)(n − 2), which appears in the normalisation for l = 2, equals n⁵(1 − 1/n²)(1 − 4/n²). -/
theorem d_series_normalisation_product (ns : ℝ) (hns : 0 < ns) :
    (ns + 2) * (ns + 1) * ns * (ns - 1) * (ns - 2) = ns ^ 5 * (1 - 1 / ns ^ 2) * (1 - 4 / ns ^ 2) := by
  field_simp
  ring

/-- The energy of the unperturbed Coulomb level n + 1 minus that of level n is Z²(2n + 1)/(2n²(n + 1)²). -/
theorem adjacent_coulomb_level_spacing (Zs ns : ℝ) (hZs : 0 < Zs) (hns : 0 < ns) :
    (-Zs ^ 2) / (2 * (ns + 1) ^ 2) + Zs ^ 2 / (2 * ns ^ 2) = Zs ^ 2 * (2 * ns + 1) / (2 * ns ^ 2 * (ns + 1) ^ 2) := by
  field_simp
  ring

end QuantumDefectAndTheLevelsOf
